import Mathlib

/-!
# Effective charge number from drift along a low-angle boundary: atomic density and sensitivities

In a current-carrying fcc metal film, atoms drift towards the anode along the dislocations of a low-angle tilt boundary. In linear response, without stress or concentration gradients, the drift rate is Ṅ = −t·s·n·Z*·qE/(k_BT), where Z* is the effective charge number and n the atomic density. Hence |Z*| = k_BT·Ṅ/(t·s·n·qE). The cubic cell holds four atoms and has edge √2·b.

All variables are positive: bs is the Burgers vector length b; ss is the tracer reading s, boundary width times boundary diffusivity; ns is the drift rate Ṅ in atoms per unit time; ks is the thermal energy k_BT; ts is the film thickness t; fs is qE, the elementary charge times the field magnitude.
-/

open Real

namespace EffectiveChargeNumberFromDriftAlong

/-- Four atoms per cubic cell of edge √2·b give the atomic density n = √2/b³. -/
theorem fcc_atomic_density (bs : ℝ) (hbs : 0 < bs) :
    4 / (√2 * bs) ^ 3 = √2 / bs ^ 3 := by
  grind

/-- For n·|Z*| = k_BT·Ṅ/(t·s·qE), the derivative of the logarithm with respect to the tracer reading s, multiplied by s, is −1 when Ṅ, t, k_BT and qE are held fixed. -/
theorem density_times_charge_number_log_sensitivity_to_tracer_reading (ss ns ks ts fs : ℝ) (hss : 0 < ss) (hns : 0 < ns) (hks : 0 < ks) (hts : 0 < ts)
    (hfs : 0 < fs) :
    ss * deriv (fun ss ↦ log (ks * ns / (ts * ss * fs))) ss = -1 := by
  have hder : HasDerivAt (fun ss ↦ log (ks * ns / (ts * ss * fs))) _ ss :=
    ((hasDerivAt_const _ (ks * ns)).fun_div (((hasDerivAt_id' _).const_mul ts).mul_const fs) (by positivity)).log (by positivity)
  rw [hder.deriv]
  field_simp
  ring

/-- For |Z*| = k_BT·Ṅ/(t·s·n·qE) with n = √2/b³, the derivative of ln|Z*| with respect to b, multiplied by b, is 3 when Ṅ, s, t, k_BT and qE are held fixed. To first order, a relative change in the assumed b thus gives three times that relative change in the inferred |Z*|. -/
theorem charge_number_log_sensitivity_to_burgers_length (bs ss ns ks ts fs : ℝ) (hbs : 0 < bs) (hss : 0 < ss) (hns : 0 < ns) (hks : 0 < ks)
    (hts : 0 < ts) (hfs : 0 < fs) :
    bs * deriv (fun bs ↦ log (ks * ns / (ts * ss * (√2 / bs ^ 3) * fs))) bs = 3 := by
  have hder : HasDerivAt (fun bs ↦ log (ks * ns / (ts * ss * (√2 / bs ^ 3) * fs))) _ bs :=
    ((hasDerivAt_const _ (ks * ns)).fun_div ((((hasDerivAt_const _ (√2)).fun_div ((hasDerivAt_id' _).fun_pow 3) (by positivity)).const_mul (ts * ss)).mul_const fs) (by positivity)).log (by positivity)
  rw [hder.deriv]
  field_simp
  ring

end EffectiveChargeNumberFromDriftAlong
